import Mathlib

/-!
# Vacancy–interstitial recombination with a contact barrier

Vacancies diffuse to a self-interstitial in silicon in a steady flux. Pairs are isolated, do not interact beyond the capture radius Rc, and annihilate irreversibly after a last inward jump of length b. Both species diffuse isotropically and independently; Dd is the sum of their diffusivities and equals b² times the rate of ordinary inward relative jumps.

The contact saddle has the excess free energy E over the ordinary jump barrier; be is 1/(k_B T) and g = be·E. The recombination coefficient ks is the loss rate per volume divided by the product of the two concentrations. Its diffusion limit is 4π·Rc·Dd. At separation r, the vacancy density relative to its far value is 1 − Rc/(r(1 + (b/Rc)exp g)). Further, rho = b/Rc, and Rst = b·exp g is the crossover radius.
-/

open Real

namespace VacancyInterstitialRecombinationWithAContact

/-- For the given density profile, the total inward diffusive flux through the capture sphere, per unit far density, equals the recombination coefficient. -/
theorem diffusive_flux_at_capture_radius_eq_recombination_coefficient (Rc b g Dd ks : ℝ) (hRc : 0 < Rc) (hb : 0 < b) (hg : 0 < g) (hDd : 0 < Dd)
    (eks : ks = 4 * π * Rc * Dd / (1 + b / Rc * exp g)) :
    4 * π * Rc ^ 2 * Dd * deriv (fun r ↦ 1 - Rc / (r * (1 + b / Rc * exp g))) Rc = ks := by
  subst eks
  have hder : HasDerivAt (fun r ↦ 1 - Rc / (r * (1 + b / Rc * exp g))) _ Rc :=
    ((hasDerivAt_const _ Rc).fun_div ((hasDerivAt_id' _).mul_const (1 + b / Rc * exp g)) (by positivity)).const_sub 1
  rw [hder.deriv]
  field_simp
  ring

/-- The total flux of last jumps over the contact barrier, per unit far density, equals the same recombination coefficient when the given profile supplies the density at the capture radius. -/
theorem last_jump_flux_eq_recombination_coefficient (Rc b g Dd ks : ℝ) (hRc : 0 < Rc) (hb : 0 < b) (hg : 0 < g) (hDd : 0 < Dd)
    (eks : ks = 4 * π * Rc * Dd / (1 + b / Rc * exp g)) :
    4 * π * Rc ^ 2 * Dd / b * exp (-g) * (1 - Rc / (Rc * (1 + b / Rc * exp g))) = ks := by
  subst eks
  simp only [Real.exp_add, Real.exp_sub, Real.exp_neg]
  field_simp
  ring

/-- At zero excess barrier, the ratio of the recombination coefficient to its diffusion limit changes with g at the rate −rho/(1 + rho)², with rho held fixed. -/
theorem deriv_recombination_ratio_at_zero_barrier (rho : ℝ) (hrho : 0 < rho) :
    deriv (fun g ↦ 1 / (1 + rho * exp g)) 0 = (-rho) / (1 + rho) ^ 2 := by
  have hder : HasDerivAt (fun g ↦ 1 / (1 + rho * exp g)) _ 0 :=
    (hasDerivAt_const _ 1).fun_div (((hasDerivAt_id' _).exp.const_mul rho).const_add 1) (by positivity)
  rw [hder.deriv]
  norm_num

/-- Minus the derivative, with respect to be, of the logarithm of the recombination coefficient over its diffusion limit is E·x/(1 + x), where x = rho·exp(be·E). This is the amount by which the activation energy of the recombination coefficient exceeds that of the diffusivity, at fixed rho and E. -/
theorem excess_activation_energy_of_recombination (rho be E : ℝ) (hrho : 0 < rho) (hbe : 0 < be) (hE : 0 < E) :
    -deriv (fun be ↦ log (1 / (1 + rho * exp (be * E)))) be = E * rho * exp (be * E) / (1 + rho * exp (be * E)) := by
  have hder : HasDerivAt (fun be ↦ log (1 / (1 + rho * exp (be * E)))) _ be :=
    ((hasDerivAt_const _ 1).fun_div ((((hasDerivAt_id' _).mul_const E).exp.const_mul rho).const_add 1) (by positivity)).log (by positivity)
  rw [hder.deriv]
  field_simp
  ring

/-- The logarithmic derivative of Rc²/(Rc + Rst), the recombination coefficient divided by 4π·Dd, with respect to ln Rc is 1 + x/(1 + x), where x = Rst/Rc and Rst is held fixed. -/
theorem local_exponent_in_capture_radius (Rc Rst : ℝ) (hRc : 0 < Rc) (hRst : 0 < Rst) :
    Rc * deriv (fun Rc ↦ log (Rc ^ 2 / (Rc + Rst))) Rc = 1 + Rst / Rc / (1 + Rst / Rc) := by
  have hder : HasDerivAt (fun Rc ↦ log (Rc ^ 2 / (Rc + Rst))) _ Rc :=
    (((hasDerivAt_id' _).fun_pow 2).fun_div ((hasDerivAt_id' _).add_const Rst) (by positivity)).log (by positivity)
  rw [hder.deriv]
  field_simp
  ring

end VacancyInterstitialRecombinationWithAContact
